import Mathlib

/-!
# Composition error from gas-ratio error in SiGe growth

A SiGe layer grows from germane and either silane or dichlorosilane. Its germanium fraction x is assumed to obey x/(1−x) = q (silane law) or x²/(1−x) = q (dichlorosilane law), where q is a positive constant times the gas ratio, germane flow over silicon-precursor flow. The sensitivity, the derivative of x with respect to ln q, is x(1−x) for silane and x(1−x)/(2−x) for dichlorosilane; u stands for 2−x.

Where errors occur, x is the nominal fraction. The actual germane and silicon-precursor flows are 1+fG and 1+fS times their nominal values. In the two theorems on opposite flow errors, w is the size of each flow's relative error. In the two on the silane composition error, w is the relative error of the gas ratio, which multiplies q by 1+w.
-/

open Real

namespace CompositionErrorFromGasRatioError

/-- Positive relative errors fG and fS in the germane and silicon-precursor flows give the relative gas-ratio error (fG − fS)/(1 + fS). -/
theorem ratio_error_from_flow_errors (fG fS : ℝ) (hfG : 0 < fG) (hfS : 0 < fS) :
    (1 + fG) / (1 + fS) - 1 = (fG - fS) / (1 + fS) := by
  field_simp
  ring

/-- If the germane flow is too high and the silicon-precursor flow too low, each by the fraction w, the relative gas-ratio error is 2w/(1 − w). -/
theorem ratio_error_opposite_flow_errors_germane_high (w : ℝ) (hw : 0 < w) (hne : 1 - w ≠ 0) :
    (1 + w) / (1 - w) - 1 = 2 * w / (1 - w) := by
  field_simp
  ring

/-- If the germane flow is too low and the silicon-precursor flow too high, each by the fraction w, the relative gas-ratio error is −2w/(1 + w). -/
theorem ratio_error_opposite_flow_errors_germane_low (w : ℝ) (hw : 0 < w) :
    (1 - w) / (1 + w) - 1 = (-2) * w / (1 + w) := by
  field_simp
  ring

/-- The germanium fraction q/(1 + q) satisfies the silane law. -/
theorem explicit_composition_solves_silane_law (q : ℝ) (hq : 0 < q) (hne : 1 - q / (1 + q) ≠ 0) :
    q / (1 + q) / (1 - q / (1 + q)) = q := by
  field_simp
  ring

/-- Under the silane law, a positive relative gas-ratio error w shifts the germanium fraction from its nominal value x by x(1 − x)w/(1 + xw). -/
theorem silane_finite_composition_error (x w : ℝ) (hx : 0 < x) (hw : 0 < w) (hne : 1 + x * (1 + w) / (1 - x) ≠ 0)
    (hne1 : 1 - x ≠ 0) :
    x * (1 + w) / (1 - x) / (1 + x * (1 + w) / (1 - x)) - x = x * (1 - x) * w / (1 + x * w) := by
  grind

/-- For the silane composition q/(1 + q), q times its derivative with respect to q equals the germanium fraction times the silicon fraction. -/
theorem silane_sensitivity_eq_product_of_fractions (q : ℝ) (hq : 0 < q) :
    q * deriv (fun q ↦ q / (1 + q)) q = q / (1 + q) * (1 - q / (1 + q)) := by
  have hder : HasDerivAt (fun q ↦ q / (1 + q)) _ q :=
    (hasDerivAt_id' _).fun_div ((hasDerivAt_id' _).const_add 1) (by positivity)
  rw [hder.deriv]
  field_simp

/-- The derivative of the silane composition error x(1 − x)w/(1 + xw) with respect to the ratio error w is x(1 − x) at w = 0. -/
theorem silane_composition_error_slope_at_zero (x : ℝ) (hx : 0 < x) (hne : 1 + x * 0 ≠ 0) :
    deriv (fun w ↦ x * (1 - x) * w / (1 + x * w)) 0 = x * (1 - x) := by
  have hder : HasDerivAt (fun w ↦ x * (1 - x) * w / (1 + x * w)) _ 0 :=
    ((hasDerivAt_id' _).const_mul (x * (1 - x))).fun_div (((hasDerivAt_id' _).const_mul x).const_add 1) (by positivity)
  rw [hder.deriv]
  ring

/-- The dichlorosilane sensitivity divided by the germanium fraction, (1 − x)/(2 − x), equals 1 − 1/(2 − x). -/
theorem dichlorosilane_relative_error_coefficient_rewritten (x : ℝ) (hx : 0 < x) (hne : 2 - x ≠ 0) :
    (1 - x) / (2 - x) = 1 - 1 / (2 - x) := by
  field_simp
  ring

/-- The silane sensitivity x(1 − x) equals 1/4 minus the square of x − 1/2. -/
theorem silane_sensitivity_completed_square (x : ℝ) (hx : 0 < x) :
    x * (1 - x) = 1 / 4 - (x - 1 / 2) ^ 2 := by
  ring

/-- The derivative of the dichlorosilane sensitivity with respect to the germanium fraction x is (x² − 4x + 2)/(2 − x)². -/
theorem dichlorosilane_sensitivity_derivative (x : ℝ) (hx : 0 < x) (hne : 2 - x ≠ 0) (hne1 : (2 - x) ^ 2 ≠ 0) :
    deriv (fun x ↦ x * (1 - x) / (2 - x)) x = (x ^ 2 - 4 * x + 2) / (2 - x) ^ 2 := by
  have hder : HasDerivAt (fun x ↦ x * (1 - x) / (2 - x)) _ x :=
    ((hasDerivAt_id' _).fun_mul ((hasDerivAt_id' _).const_sub 1)).fun_div ((hasDerivAt_id' _).const_sub 2) hne
  rw [hder.deriv]
  ring

/-- At the germanium fraction x = 2 − u, the dichlorosilane sensitivity equals 3 − u − 2/u. -/
theorem dichlorosilane_sensitivity_in_terms_of_u (u : ℝ) (hu : 0 < u) (hne : 2 - (2 - u) ≠ 0) :
    (2 - u) * (1 - (2 - u)) / (2 - (2 - u)) = 3 - u - 2 / u := by
  field_simp
  ring

/-- For positive u, the quantity u + 2/u, which is subtracted from 3 in the dichlorosilane sensitivity, equals 2√2 + (u − √2)²/u. -/
theorem u_add_two_div_u_completed_square (u : ℝ) (hu : 0 < u) :
    u + 2 / u = 2 * √2 + (u - √2) ^ 2 / u := by
  grind

end CompositionErrorFromGasRatioError
